import Mathlib

/-!
# Threshold loss of polar molecules: the p-wave barrier and the d⁶T law

Field-polarised molecules in a three-dimensional Maxwellian gas near threshold interact as fixed dipoles and are lost at short range. Identical fermions are modelled by one p wave (l=1, m=0), with potential ħ²/(μr²) − Cc/r³ at distance r, where Cc=4Dd/5. Its threshold transmission (π/9)(k·b3s)³ is taken as given. For distinguishable molecules, s–d coupling gives the attraction −C4s/r⁴.

Here mu is the reduced mass μ, hb is ħ, dd the induced dipole moment, ep the vacuum permittivity, and Dd=dd²/(4π·ep). The dipolar length is ads=μ·Dd/ħ², and b3s=2μ·Cc/ħ² is the length scale of the 1/r³ attraction. The barrier has radius rbs and height Vbs. Further, kT is Boltzmann's constant times temperature, k the relative wave number, E=ħ²k²/(2μ) the collision energy, y=E/kT, and ky the wave number at energy y·kT. The number cp is the coefficient of the transmission written as cp·(k·ads)³.
-/

open Real

namespace ThresholdLossOfPolarMoleculesThe

/-- At rbs = 3μ·Cc/(2ħ²), the centrifugal term ħ²/(μr²) and the term Cc/r³ have equal derivatives with respect to r. Their difference, the p-wave potential, is thus stationary there. -/
theorem p_wave_potential_stationary_at_barrier_radius (mu hb Cc rbs : ℝ) (hmu : 0 < mu) (hhb : 0 < hb) (hCc : 0 < Cc)
    (erbs : rbs = 3 * mu * Cc / (2 * hb ^ 2)) :
    deriv (fun r ↦ hb ^ 2 / (mu * r ^ 2)) rbs = deriv (fun r ↦ Cc / r ^ 3) rbs := by
  subst erbs
  have hder1 : HasDerivAt (fun r ↦ hb ^ 2 / (mu * r ^ 2)) _ (3 * mu * Cc / (2 * hb ^ 2)) :=
    (hasDerivAt_const _ (hb ^ 2)).fun_div (((hasDerivAt_id' _).fun_pow 2).const_mul mu) (by positivity)
  have hder2 : HasDerivAt (fun r ↦ Cc / r ^ 3) _ (3 * mu * Cc / (2 * hb ^ 2)) :=
    (hasDerivAt_const _ Cc).fun_div ((hasDerivAt_id' _).fun_pow 3) (by positivity)
  rw [hder1.deriv, hder2.deriv]
  grind

/-- At rbs = 3μ·Cc/(2ħ²), the p-wave potential has the value 4(ħ²/μ)³/(27·Cc²). -/
theorem p_wave_potential_at_barrier_radius (mu hb Cc rbs : ℝ) (hmu : 0 < mu) (hhb : 0 < hb) (hCc : 0 < Cc)
    (erbs : rbs = 3 * mu * Cc / (2 * hb ^ 2)) :
    hb ^ 2 / (mu * rbs ^ 2) - Cc / rbs ^ 3 = 4 * (hb ^ 2 / mu) ^ 3 / (27 * Cc ^ 2) := by
  subst erbs
  field_simp
  ring

/-- With Cc = 4Dd/5, the barrier height Vbs is 25/108 of the dipolar energy ħ²/(μ·ads²). -/
theorem barrier_height_in_dipolar_energy (mu hb Dd Vbs ads : ℝ) (hmu : 0 < mu) (hhb : 0 < hb) (hDd : 0 < Dd)
    (eVbs : Vbs = 4 * (hb ^ 2 / mu) ^ 3 / (27 * (4 * Dd / 5) ^ 2))
    (eads : ads = mu * Dd / hb ^ 2) :
    Vbs = 25 / 108 * hb ^ 2 / (mu * ads ^ 2) := by
  subst eads eVbs
  field_simp
  ring

/-- The length b3s of the 1/r³ attraction is 8/5 of the dipolar length ads. -/
theorem attraction_length_in_dipolar_length (mu hb Dd ads b3s : ℝ) (hmu : 0 < mu) (hhb : 0 < hb) (hDd : 0 < Dd)
    (eads : ads = mu * Dd / hb ^ 2) (eb3s : b3s = 2 * mu * (4 * Dd / 5) / hb ^ 2) :
    b3s = 8 * ads / 5 := by
  subst eb3s eads
  ring

/-- The collision energy ħ²k²/(2μ) divided by the barrier height Vbs equals (27/32)(k·b3s)². -/
theorem collision_energy_over_barrier_height (k mu hb Dd Vbs b3s : ℝ) (hk : 0 < k) (hmu : 0 < mu) (hhb : 0 < hb) (hDd : 0 < Dd)
    (eVbs : Vbs = 4 * (hb ^ 2 / mu) ^ 3 / (27 * (4 * Dd / 5) ^ 2))
    (eb3s : b3s = 2 * mu * (4 * Dd / 5) / hb ^ 2) :
    hb ^ 2 * k ^ 2 / (2 * mu) / Vbs = 27 / 32 * (k * b3s) ^ 2 := by
  subst eb3s eVbs
  field_simp
  ring

/-- At collision energy y·kT, the rate coefficient formed from the factor 2πħ/(μ·ky) for identical fermions and the threshold transmission (π/9)(ky·b3s)³ equals (4π²/(9ħ))·b3s³·kT·y, which is linear in the energy. -/
theorem p_wave_rate_linear_in_energy (y mu hb Dd kT b3s ky : ℝ) (hy : 0 < y) (hmu : 0 < mu) (hhb : 0 < hb) (hDd : 0 < Dd)
    (hkT : 0 < kT) (eb3s : b3s = 2 * mu * (4 * Dd / 5) / hb ^ 2)
    (eky : ky = √(2 * mu * kT * y) / hb) :
    2 * π * hb / (mu * ky) * π / 9 * (ky * b3s) ^ 3 = 4 * π ^ 2 / (9 * hb) * b3s ^ 3 * kT * y := by
  subst eky eb3s
  field_simp
  rw [Real.sq_sqrt (by positivity)]
  ring

/-- With b3s written in terms of the dipole moment dd, the thermal p-wave rate expression (2π²/3)·b3s³·kT/ħ equals 16μ³·dd⁶·kT/(375π·ep³·ħ⁷). -/
theorem thermal_p_wave_rate_in_dipole_moment (mu hb kT dd ep : ℝ) (hmu : 0 < mu) (hhb : 0 < hb) (hkT : 0 < kT) (hdd : 0 < dd)
    (hep : 0 < ep) :
    2 * π ^ 2 / 3 * (2 * mu * (4 * (dd ^ 2 / (4 * π * ep)) / 5) / hb ^ 2) ^ 3 * kT / hb = 16 * mu ^ 3 * dd ^ 6 * kT / (375 * π * ep ^ 3 * hb ^ 7) := by
  field_simp
  ring

/-- The coefficient of −1/r⁴ in the s-wave attraction −(4/15)·(ħ²/(μ·ads²))·(ads/r)⁴ equals C4s = 4μ·Dd²/(15ħ²). -/
theorem s_wave_attraction_coefficient (mu hb Dd C4s ads : ℝ) (hmu : 0 < mu) (hhb : 0 < hb) (hDd : 0 < Dd)
    (eC4s : C4s = 4 * mu * Dd ^ 2 / (15 * hb ^ 2)) (eads : ads = mu * Dd / hb ^ 2) :
    4 / 15 * hb ^ 2 / (mu * ads ^ 2) * ads ^ 4 = C4s := by
  subst eads eC4s
  field_simp

/-- With cp = (π/9)(8/5)³ and 3μ·kT/ħ² inserted for the thermal mean ⟨k²⟩, the scaling form 2π·cp·(ħ/μ)·ads³·⟨k²⟩ equals the thermal p-wave rate expression (2π²/3)·b3s³·kT/ħ. -/
theorem scaling_form_matches_thermal_p_wave_rate (mu hb Dd kT ads b3s cp : ℝ) (hmu : 0 < mu) (hhb : 0 < hb) (hDd : 0 < Dd) (hkT : 0 < kT)
    (eads : ads = mu * Dd / hb ^ 2) (eb3s : b3s = 2 * mu * (4 * Dd / 5) / hb ^ 2)
    (ecp : cp = π / 9 * (8 / 5) ^ 3) :
    2 * π * cp * hb / mu * ads ^ 3 * 3 * mu * kT / hb ^ 2 = 2 * π ^ 2 / 3 * b3s ^ 3 * kT / hb := by
  subst ecp eb3s eads
  field_simp
  ring

end ThresholdLossOfPolarMoleculesThe
